import Mathlib

/-!
# Effective-range expansion of the hard sphere and the square well

Consider nonrelativistic s-wave scattering by a potential of range R, with wave number k and phase shift δ₀. The expansion k cot δ₀ = −1/a+r₀k²/2−Pr₀³k⁴+… defines the scattering length a, effective range r₀ and shape parameter P. Put x=kR and F=x·cot δ₀.

A hard sphere has F=−x·cot x, a=R and rho0=r₀/R=2/3. Fm and Fw are the three-term formulas for F with the correct shape parameter Pm=−3/40 and the wrong-sign value Pw=+3/40, respectively.

For a square well of depth ħ²K₀²/(2μ), with reduced mass μ, let al=a/R, gg=1/(K₀R)², y=x² and K²=K₀²+k². Matching the wave function at R gives F·(t−s)=1+y·t·s, where F=cz+c1·y+c2·y²+…, t=tan(KR)/(KR)=t0+t1·y+t2·y²+… and s=tan(x)/x=1+y/3+2y²/15+…. The dimensionless effective range is r₀/R=2·c1. The expressions for t0, t1 and t2 are taken as premises, and al and gg are assumed positive.
-/

open Real

namespace EffectiveRangeExpansionOfTheHard

/-- With r₀/R = 2/3 and the wrong-sign shape parameter +3/40, the three-term formula for the hard sphere is Fw = −1 + x²/3 − x⁴/45. -/
theorem hard_sphere_three_term_formula_with_wrong_sign (x Pw rho0 Fw : ℝ) (hx : 0 < x) (ePw : Pw = 3 / 40) (erho0 : rho0 = 2 / 3)
    (eFw : Fw = (-1) + rho0 * x ^ 2 / 2 - Pw * rho0 ^ 3 * x ^ 4) :
    Fw = (-1) + x ^ 2 / 3 - x ^ 4 / 45 := by
  subst eFw erho0 ePw
  ring

/-- With r₀/R = 2/3 and the shape parameter −3/40, the three-term formula for the hard sphere is Fm = −1 + x²/3 + x⁴/45. -/
theorem hard_sphere_three_term_formula_with_correct_sign (x Pm rho0 Fm : ℝ) (hx : 0 < x) (ePm : Pm = (-3) / 40) (erho0 : rho0 = 2 / 3)
    (eFm : Fm = (-1) + rho0 * x ^ 2 / 2 - Pm * rho0 ^ 3 * x ^ 4) :
    Fm = (-1) + x ^ 2 / 3 + x ^ 4 / 45 := by
  subst eFm erho0 ePm
  ring

/-- For a square well with positive scattering length, cz = −1/al and c1 = 1/2 − 1/(6·al²) − gg/(2·al) satisfy the order-y equation of the matching condition, with the given t0 and t1. -/
theorem square_well_coefficients_satisfy_first_order_matching (al gg c1 cz t0 t1 : ℝ) (hal : 0 < al) (hgg : 0 < gg)
    (ec1 : c1 = 1 / 2 - 1 / (6 * al ^ 2) - gg / (2 * al)) (ecz : cz = (-1) / al)
    (et0 : t0 = 1 - al) (et1 : t1 = (al * gg + t0 ^ 2) / 2) :
    (-al) * c1 + (t1 - 1 / 3) * cz = t0 := by
  subst et1 et0 ecz ec1
  field_simp
  ring

/-- For a square well with positive scattering length, the stated expressions for cz, c1 and c2 satisfy the order-y² equation of the matching condition, with the given t0, t1 and t2. -/
theorem square_well_coefficients_satisfy_second_order_matching (al gg c1 c2 cz t0 t1 t2 : ℝ) (hal : 0 < al) (hgg : 0 < gg)
    (ec1 : c1 = 1 / 2 - 1 / (6 * al ^ 2) - gg / (2 * al))
    (ec2 : c2 = 1 / 12 - 1 / (12 * al) + 1 / (20 * al ^ 2) - 1 / (36 * al ^ 3) - gg * (1 / 8 + 1 / (24 * al ^ 2)) + gg ^ 2 / (8 * al))
    (ecz : cz = (-1) / al) (et0 : t0 = 1 - al) (et1 : t1 = (al * gg + t0 ^ 2) / 2)
    (et2 : t2 = t0 * t1 / 2 - gg * t1 / 4 - al * gg ^ 2 / 4) :
    (-al) * c2 + (t1 - 1 / 3) * c1 + (t2 - 2 / 15) * cz = t1 + t0 / 3 := by
  subst et2 et1 et0 ecz ec2 ec1
  field_simp
  ring

/-- For a square well with positive scattering length, the stated c1 gives 2·c1 = 1 − 1/(3·al²) − gg/al, the effective range in units of R. -/
theorem square_well_effective_range_from_c1 (al gg c1 : ℝ) (hal : 0 < al) (hgg : 0 < gg)
    (ec1 : c1 = 1 / 2 - 1 / (6 * al ^ 2) - gg / (2 * al)) :
    2 * c1 = 1 - 1 / (3 * al ^ 2) - gg / al := by
  subst ec1
  ring

end EffectiveRangeExpansionOfTheHard
